import Mathlib

/-!
# Tunnelling coupled to a harmonic bath: an oscillator's action and the spectral density of acoustic phonons

A coordinate q tunnels out of a metastable well, coupled to oscillators of mass mj, frequency w, coupling cj and potential energy ½·mj·w²·(x − cj·q/(mj·w²))². For an imaginary-time path of period θ, let y be the Fourier amplitude of q at frequency nu, taken real, and x the oscillator's amplitude. This component contributes mj·[nu²·x² + w²·(x − cj·y/(mj·w²))²]/(2θ) to the Euclidean action.

The bath's spectral density is J(w) = (π/2)·Σ cj²/(mj·ωj)·δ(w − ωj), summed over oscillators of frequencies ωj. For strain coupling g to an elastic medium of density ρ and volume Ω, an acoustic branch of sound speed vs has wave number κ = w/vs and Ω·κ²/(2π²·vs) modes per unit frequency, with cj²/mj equal to g²κ²/(ρΩ) times an angular factor. The volume cancels in J. All variables in the theorems are positive reals.
-/

open Real

namespace TunnellingCoupledToAHarmonicBath

/-- At the oscillator amplitude x = cj·y/(mj·(nu² + w²)), the expression mj·[nu²·x² + w²·(x − cj·y/(mj·w²))²], which is 2θ times the oscillator's action in one Fourier component, equals cj²·y²·nu²/(mj·w²·(nu² + w²)). -/
theorem oscillator_action_at_driven_amplitude (y w nu mj cj : ℝ) (hy : 0 < y) (hw : 0 < w) (hnu : 0 < nu) (hmj : 0 < mj) (hcj : 0 < cj) :
    mj * (nu ^ 2 * (cj * y / (mj * (nu ^ 2 + w ^ 2))) ^ 2 + w ^ 2 * (cj * y / (mj * (nu ^ 2 + w ^ 2)) - cj * y / (mj * w ^ 2)) ^ 2) = cj ^ 2 * y ^ 2 * nu ^ 2 / (mj * w ^ 2 * (nu ^ 2 + w ^ 2)) := by
  field_simp
  ring

/-- With κ = w/vs, the product of π/2, the coupling weight κ²/w and the mode density per volume κ²/(2π²·vs) equals w³/(4π·vs⁵). This product is one acoustic branch's contribution to J(w), without the factor g²/ρ and the averaged angular factor. -/
theorem acoustic_branch_spectral_density_cubic_in_frequency (w vs : ℝ) (hw : 0 < w) (hvs : 0 < vs) :
    π / 2 * (w / vs) ^ 2 / w * (w / vs) ^ 2 / (2 * π ^ 2) / vs = w ^ 3 / (4 * π * vs ^ 5) := by
  field_simp
  ring

end TunnellingCoupledToAHarmonicBath
